import Mathlib

/-!
# Level spacing and nuclear-charge exponent in the Landé fine-structure formula

A valence electron with orbital quantum number l ≥ 1 penetrates a closed-shell core. In atomic units, semiclassically and to first order in α² (α is the fine-structure constant), its fine-structure interval is ΔE = α²Zᵢ²(dE/dn)/(2l(l+1)). This formula is background and is not proved here.

The inner charge is Zᵢ = Zc − sc, where Zc is the nuclear charge and sc the screening number. Za is the charge seen outside the core, and nn is the principal quantum number n, treated as continuous. The energy, measured from the ionisation limit, is E = −Za²/(2n*²), with effective quantum number n* = nn − δ. The quantum defect is given the example form δ = d0·exp(−nn)/9, so d0/9 is the prefactor of the exponential. At fixed l and level spacing dE/dn, ΔE is proportional to (Zc − sc)².
-/

open Real

namespace LevelSpacingAndNuclearChargeExponent

/-- For the quantum defect δ = d0·exp(−nn)/9, with Za, nn and d0 positive and n* = nn − δ nonzero, the derivative of the energy −Za²/(2n*²) with respect to nn equals (Za²/n*³)(1 − dδ/dnn). -/
theorem level_spacing_for_exponential_quantum_defect (Za nn d0 : ℝ) (hZa : 0 < Za) (hnn : 0 < nn) (hd0 : 0 < d0)
    (hne : 2 * (nn - d0 * exp (-nn) / 9) ^ 2 ≠ 0) (hne1 : (nn - d0 * exp (-nn) / 9) ^ 3 ≠ 0) :
    deriv (fun nn ↦ (-Za ^ 2) / (2 * (nn - d0 * exp (-nn) / 9) ^ 2)) nn = Za ^ 2 / (nn - d0 * exp (-nn) / 9) ^ 3 * (1 - deriv (fun nn ↦ d0 * exp (-nn) / 9) nn) := by
  have hder1 : HasDerivAt (fun nn ↦ (-Za ^ 2) / (2 * (nn - d0 * exp (-nn) / 9) ^ 2)) _ nn :=
    (hasDerivAt_const _ (-Za ^ 2)).fun_div ((((hasDerivAt_id' _).fun_sub (((hasDerivAt_id' _).fun_neg.exp.const_mul d0).div_const 9)).fun_pow 2).const_mul 2) hne
  have hder2 : HasDerivAt (fun nn ↦ d0 * exp (-nn) / 9) _ nn :=
    ((hasDerivAt_id' _).fun_neg.exp.const_mul d0).div_const 9
  rw [hder1.deriv, hder2.deriv]
  grind

/-- For positive Zc and sc with Zc ≠ sc, the logarithmic slope of the squared inner charge with respect to the nuclear charge at fixed screening, Zc·d ln((Zc − sc)²)/dZc, equals 2Zc/(Zc − sc). -/
theorem log_slope_of_squared_inner_charge (Zc sc : ℝ) (hZc : 0 < Zc) (hsc : 0 < sc) (hne : Zc - sc ≠ 0) :
    Zc * deriv (fun Zc ↦ log ((Zc - sc) ^ 2)) Zc = 2 * Zc / (Zc - sc) := by
  have hder : HasDerivAt (fun Zc ↦ log ((Zc - sc) ^ 2)) _ Zc :=
    (((hasDerivAt_id' _).sub_const sc).fun_pow 2).log (by positivity)
  rw [hder.deriv]
  field_simp
  ring

end LevelSpacingAndNuclearChargeExponent
